import Mathlib

/-!
# Coexistence line and critical end point of the field-induced ferroelectric transition

A uniform ferroelectric with polarisation P along its polar axis, in an electric field el along that axis, has free energy per unit volume G(P) = al·P²/2 − bl·P⁴/4 + g·P⁶/6 − el·P. The coefficient al rises with temperature; bl (also written b) and g are positive constants. Equilibrium is the global minimum of G. At a first-order transition two polarisations, m − d and m + d, share the lowest free energy gt. Thus m is their mean and d is half the polarisation jump; m2 stands for m² and x for d². The expressions for al, bl, el and gt in terms of g, m and d come from comparing coefficients under this coexistence condition and are taken as premises. The transition line ends at the critical point, where d = 0 and m² = 3b/(10g).
-/

open Real

namespace CoexistenceLineAndCriticalEndPoint

/-- For positive P, g, m and d, with al, bl, el and gt given by the coexistence expressions, G(P) − gt equals g/6 times the squared factors (P − (m − d))² and (P − (m + d))² times (P + 2m)² + m² − d². -/
theorem free_energy_factorisation_at_coexistence (P g m d al bl el gt : ℝ) (hP : 0 < P) (hg : 0 < g) (hm : 0 < m) (hd : 0 < d)
    (eal : al = g * (15 * m ^ 4 - 2 * m ^ 2 * d ^ 2 + 3 * d ^ 4) / 3)
    (ebl : bl = 2 * g * (5 * m ^ 2 + 3 * d ^ 2) / 3)
    (eel : el = 8 * g * m ^ 3 * (m ^ 2 - d ^ 2) / 3)
    (egt : gt = (-g) * (m ^ 2 - d ^ 2) ^ 2 * (5 * m ^ 2 - d ^ 2) / 6) :
    al * P ^ 2 / 2 - bl * P ^ 4 / 4 + g * P ^ 6 / 6 - el * P - gt = g / 6 * (P - m + d) ^ 2 * (P - m - d) ^ 2 * ((P + 2 * m) ^ 2 + m ^ 2 - d ^ 2) := by
  subst egt eel ebl eal
  ring

/-- Inserting the squared mean polarisation m2 = 3b/(10g) − 3x/5 into the coexistence expression for al gives 9b²/(20g) − 2bx + 16gx²/5, where x is the squared half-jump. -/
theorem quadratic_coefficient_in_terms_of_half_jump (b g x m2 : ℝ) (hb : 0 < b) (hg : 0 < g) (hx : 0 < x)
    (em2 : m2 = 3 * b / (10 * g) - 3 * x / 5) :
    g * (15 * m2 ^ 2 - 2 * m2 * x + 3 * x ^ 2) / 3 = 9 * b ^ 2 / (20 * g) - 2 * b * x + 16 * g * x ^ 2 / 5 := by
  subst em2
  field_simp
  ring

/-- The coexistence expression for the field, 8g·m³(m² − d²)/3, evaluated at d = 0 and m = √(3b/(10g)), equals the end-point field 6b²/(25g)·√(3b/(10g)). -/
theorem coexistence_field_formula_at_zero_jump (b g : ℝ) (hb : 0 < b) (hg : 0 < g) :
    8 * g * (√(3 * b / (10 * g))) ^ 3 * ((√(3 * b / (10 * g))) ^ 2 - 0) / 3 = 6 * b ^ 2 / (25 * g) * √(3 * b / (10 * g)) := by
  grind

end CoexistenceLineAndCriticalEndPoint
